import Mathlib

/-!
# Splitting SiC MOS capacitors between two stress levels in an oxide breakdown test

N SiC MOS capacitors are stressed to oxide breakdown, a fraction p at the low level xl and the rest at the high level xh of a stress variable such as gate voltage. Log lifetimes are independent and uncensored, with constant standard deviation s and a mean linear in stress. Least squares extrapolates this mean to the positive use level xu. The gaps d1 = xl−xu and d2 = xh−xl are positive, and xis = d1/d2 is the extrapolation ratio. The variance of the extrapolated mean is taken as given: (s²/N)·fs, with variance factor fs = (1+xis)²/p + xis²/(1−p). The optimal fraction at xl is ps = (xh−xu)/(xh+xl−2·xu). Aa and Bb are positive numbers, in the application 1+xis and xis. The symbol xv is the low stress level treated as a variable.
-/

open Real

namespace SplittingSicMosCapacitorsBetweenTwo

/-- For positive p other than 1, the sum Aa²/p + Bb²/(1−p) equals (Aa+Bb)² plus the remainder (Aa − (Aa+Bb)·p)²/(p(1−p)). -/
theorem two_group_sum_eq_square_plus_remainder (Aa Bb p : ℝ) (hAa : 0 < Aa) (hBb : 0 < Bb) (hp : 0 < p) (hne : 1 - p ≠ 0)
    (hne1 : p * (1 - p) ≠ 0) :
    Aa ^ 2 / p + Bb ^ 2 / (1 - p) = (Aa + Bb) ^ 2 + (Aa - (Aa + Bb) * p) ^ 2 / (p * (1 - p)) := by
  field_simp
  ring

/-- The variance factor fs equals (1+2·xis)² times 1 + (p−ps)²/(p(1−p)), where p−ps is the deviation of the low-stress fraction from the optimal one. -/
theorem variance_factor_in_terms_of_deviation_from_optimal_fraction (xu d1 d2 p xh xl xis fs ps : ℝ) (hxu : 0 < xu) (hd1 : 0 < d1) (hd2 : 0 < d2)
    (hp : 0 < p) (hne : xh - xl ≠ 0) (hne1 : 1 - p ≠ 0) (hne2 : xh + xl - 2 * xu ≠ 0)
    (hne3 : p * (1 - p) ≠ 0) (exh : xh = xu + d1 + d2) (exl : xl = xu + d1)
    (exis : xis = (xl - xu) / (xh - xl)) (efs : fs = (1 + xis) ^ 2 / p + xis ^ 2 / (1 - p))
    (eps : ps = (xh - xu) / (xh + xl - 2 * xu)) :
    fs = (1 + 2 * xis) ^ 2 * (1 + (p - ps) ^ 2 / (p * (1 - p))) := by
  subst eps efs exis exl exh
  grind

/-- The fraction ps, defined through the stress levels, equals (1+xis)/(1+2·xis). -/
theorem optimal_fraction_in_terms_of_extrapolation_ratio (xu d1 d2 xh xl ps xis : ℝ) (hxu : 0 < xu) (hd1 : 0 < d1) (hd2 : 0 < d2)
    (hne : xh + xl - 2 * xu ≠ 0) (hne1 : xh - xl ≠ 0) (hne2 : 1 + 2 * xis ≠ 0)
    (exh : xh = xu + d1 + d2) (exl : xl = xu + d1)
    (eps : ps = (xh - xu) / (xh + xl - 2 * xu)) (exis : xis = (xl - xu) / (xh - xl)) :
    ps = (1 + xis) / (1 + 2 * xis) := by
  subst exis eps exl exh
  field_simp
  ring

/-- At p = ps, the derivative with respect to p of the low-stress term (1+xis)²/p of the variance factor is the negative of that of the high-stress term xis²/(1−p). -/
theorem variance_term_derivatives_cancel_at_optimal_fraction (xu d1 d2 xh xl ps : ℝ) (hxu : 0 < xu) (hd1 : 0 < d1) (hd2 : 0 < d2)
    (hne : xh + xl - 2 * xu ≠ 0) (hne1 : ps ≠ 0) (hne2 : xu + d1 + d2 - (xu + d1) ≠ 0)
    (hne3 : 1 - ps ≠ 0) (exh : xh = xu + d1 + d2) (exl : xl = xu + d1)
    (eps : ps = (xh - xu) / (xh + xl - 2 * xu)) :
    deriv (fun p ↦ (1 + (xu + d1 - xu) / (xu + d1 + d2 - (xu + d1))) ^ 2 / p) ps = -deriv (fun p ↦ ((xu + d1 - xu) / (xu + d1 + d2 - (xu + d1))) ^ 2 / (1 - p)) ps := by
  subst eps exl exh
  have hder1 : HasDerivAt (fun p ↦ (1 + (xu + d1 - xu) / (xu + d1 + d2 - (xu + d1))) ^ 2 / p) _ ((xu + d1 + d2 - xu) / (xu + d1 + d2 + (xu + d1) - 2 * xu)) :=
    (hasDerivAt_const _ ((1 + (xu + d1 - xu) / (xu + d1 + d2 - (xu + d1))) ^ 2)).fun_div (hasDerivAt_id' _) (by positivity)
  have hder2 : HasDerivAt (fun p ↦ ((xu + d1 - xu) / (xu + d1 + d2 - (xu + d1))) ^ 2 / (1 - p)) _ ((xu + d1 + d2 - xu) / (xu + d1 + d2 + (xu + d1) - 2 * xu)) :=
    (hasDerivAt_const _ (((xu + d1 - xu) / (xu + d1 + d2 - (xu + d1))) ^ 2)).fun_div ((hasDerivAt_id' _).const_sub 1) (by positivity)
  rw [hder1.deriv, hder2.deriv]
  grind

/-- The optimal fraction at the low stress level exceeds one half by 1/(2(1+2·xis)). -/
theorem optimal_fraction_excess_over_half (xu d1 d2 xh xl ps xis : ℝ) (hxu : 0 < xu) (hd1 : 0 < d1) (hd2 : 0 < d2)
    (hne : xh + xl - 2 * xu ≠ 0) (hne1 : xh - xl ≠ 0) (hne2 : 2 * (1 + 2 * xis) ≠ 0)
    (exh : xh = xu + d1 + d2) (exl : xl = xu + d1)
    (eps : ps = (xh - xu) / (xh + xl - 2 * xu)) (exis : xis = (xl - xu) / (xh - xl)) :
    ps - 1 / 2 = 1 / (2 * (1 + 2 * xis)) := by
  subst exis eps exl exh
  grind

/-- The variance factor for an equal split, p = 1/2, divided by its value (1+2·xis)² at the optimal split, equals 1 + 1/(1+2·xis)². -/
theorem equal_split_variance_ratio (xu d1 d2 xh xl xis : ℝ) (hxu : 0 < xu) (hd1 : 0 < d1) (hd2 : 0 < d2) (hne : xh - xl ≠ 0)
    (hne1 : (1 + 2 * xis) ^ 2 ≠ 0) (hne2 : xu + d1 + d2 - (xu + d1) ≠ 0)
    (exh : xh = xu + d1 + d2) (exl : xl = xu + d1) (exis : xis = (xl - xu) / (xh - xl)) :
    ((1 + (xu + d1 - xu) / (xu + d1 + d2 - (xu + d1))) ^ 2 / (1 / 2) + ((xu + d1 - xu) / (xu + d1 + d2 - (xu + d1))) ^ 2 / (1 - 1 / 2)) / (1 + 2 * xis) ^ 2 = 1 + 1 / (1 + 2 * xis) ^ 2 := by
  subst exis exl exh
  grind

/-- On the linear stress scale that puts xl at −1 and xh at +1, the use level lies at −(1+2·xis). -/
theorem scaled_use_level_in_terms_of_extrapolation_ratio (xu d1 d2 xh xl xis : ℝ) (hxu : 0 < xu) (hd1 : 0 < d1) (hd2 : 0 < d2) (hne : xh - xl ≠ 0)
    (exh : xh = xu + d1 + d2) (exl : xl = xu + d1) (exis : xis = (xl - xu) / (xh - xl)) :
    (2 * xu - xh - xl) / (xh - xl) = -(1 + 2 * xis) := by
  subst exis exl exh
  field_simp
  ring

/-- At fixed xu and xh, the derivative of (xh+xv−2·xu)/(xh−xv) with respect to the low stress level xv equals 2(xh−xu)/(xh−xl)² at xv = xl. The differentiated expression is the standard error at the optimal split in units of s/√N. -/
theorem derivative_of_error_factor_wrt_low_stress (xu d1 d2 xh xl : ℝ) (hxu : 0 < xu) (hd1 : 0 < d1) (hd2 : 0 < d2)
    (hne : xu + d1 + d2 - xl ≠ 0) (hne1 : (xh - xl) ^ 2 ≠ 0) (exh : xh = xu + d1 + d2)
    (exl : xl = xu + d1) :
    deriv (fun xv ↦ (xu + d1 + d2 + xv - 2 * xu) / (xu + d1 + d2 - xv)) xl = 2 * (xh - xu) / (xh - xl) ^ 2 := by
  subst exl exh
  have hder : HasDerivAt (fun xv ↦ (xu + d1 + d2 + xv - 2 * xu) / (xu + d1 + d2 - xv)) _ (xu + d1) :=
    (((hasDerivAt_id' _).const_add (xu + d1 + d2)).sub_const (2 * xu)).fun_div ((hasDerivAt_id' _).const_sub (xu + d1 + d2)) (by positivity)
  rw [hder.deriv]
  ring

end SplittingSicMosCapacitorsBetweenTwo
